import Mathlib

/-!
# Electron collection from the front layer of a photodiode

Light enters the p-type front layer of a GaAs photodiode at z = 0; the depletion region begins at z = x. In steady state at low injection, excess electrons diffuse without electric field with coefficient D and diffusion length L. They recombine at the front face with surface recombination velocity S, and s = S·L/D. The short-circuited junction removes every electron that arrives.

An electron released at depth z is collected with probability (cosh(z/L) + s·sinh(z/L))/Cs, where Cs = cosh(x/L) + s·sinh(x/L).

Phi is the photon flux per unit area entering the GaAs and a the absorption coefficient, so the generation rate is a·Phi·exp(−a·z). For a·L ≠ 1 the excess electron density is Pp·cosh(z/L) + Qp·sinh(z/L) − Kp·exp(−a·z). Kp is set by the generation, Pp and Qp by the boundary conditions.
-/

open Real

namespace ElectronCollectionFromTheFrontLayer

/-- At the front face, the derivative of the collection probability with respect to depth equals s/L times the collection probability there. -/
theorem collection_probability_slope_at_front_face (x L s : ℝ) (hx : 0 < x) (hL : 0 < L) (hs : 0 < s) :
    deriv (fun z ↦ (cosh (z / L) + s * sinh (z / L)) / (cosh (x / L) + s * sinh (x / L))) 0 = s / L * ((cosh (0 / L) + s * sinh (0 / L)) / (cosh (x / L) + s * sinh (x / L))) := by
  have hder : HasDerivAt (fun z ↦ (cosh (z / L) + s * sinh (z / L)) / (cosh (x / L) + s * sinh (x / L))) _ 0 :=
    (((hasDerivAt_id' _).div_const L).cosh.fun_add (((hasDerivAt_id' _).div_const L).sinh.const_mul s)).div_const (cosh (x / L) + s * sinh (x / L))
  rw [hder.deriv]
  simp
  ring

/-- With the stated coefficients, the hyperbolic part of the excess electron density at z = x equals Kp·exp(−a·x), so the density vanishes at the edge of the depletion region. -/
theorem excess_density_zero_at_depletion_edge (x L s a D Phi Kp Cs Pp Qp : ℝ) (hx : 0 < x) (hL : 0 < L) (hs : 0 < s) (ha : 0 < a)
    (hD : 0 < D) (hPhi : 0 < Phi) (hne : D * (a ^ 2 * L ^ 2 - 1) ≠ 0)
    (eKp : Kp = a * Phi * L ^ 2 / (D * (a ^ 2 * L ^ 2 - 1)))
    (eCs : Cs = cosh (x / L) + s * sinh (x / L))
    (ePp : Pp = Kp / Cs * (exp ((-a) * x) + (s + a * L) * sinh (x / L)))
    (eQp : Qp = s * (Pp - Kp) - a * L * Kp) :
    Pp * cosh (x / L) + Qp * sinh (x / L) = Kp * exp ((-a) * x) := by
  subst eQp ePp eCs eKp
  field_simp
  ring

end ElectronCollectionFromTheFrontLayer
